import Mathlib

/-!
# Foil thickness from two-beam convergent-beam electron diffraction fringes

Electrons cross a perfect crystal foil of thickness ts near a Bragg reflection with extinction distance xs. Assumed are two beams, small angles, no absorption, and a reciprocal lattice vector g of length gg along x, in the foil plane.

An electron has charge −ch, rest mass mass and total energy Wt; pot is the crystal's electrostatic potential and cl the speed of light. The incident wave vector k (a reciprocal wavelength) has components (−gg/2 − qq, ky, kz), so qq is the offset from the Bragg condition.

At dark fringes of the diffracted disc the excitation error s is taken to satisfy s² = nn²/ts² − 1/xs², where the order nn runs through consecutive integers (real in the theorems). With orders misassigned as nn + nu, one plots s²·XX against XX = 1/(nn + nu)². A calibration error multiplies every s by ff.
-/

open Real

namespace FoilThicknessFromTwoBeamConvergent

/-- The relativistic squared momentum of an electron in a positive potential pot equals its vacuum value plus 2γ·mass·ch·pot plus (ch·pot/cl)², where γ = Wt/(mass·cl²). -/
theorem momentum_squared_in_crystal_potential (Wt ch pot mass cl : ℝ) (hWt : 0 < Wt) (hch : 0 < ch) (hpot : 0 < pot) (hmass : 0 < mass)
    (hcl : 0 < cl) :
    ((Wt + ch * pot) ^ 2 - mass ^ 2 * cl ^ 4) / cl ^ 2 = (Wt ^ 2 - mass ^ 2 * cl ^ 4) / cl ^ 2 + 2 * (Wt / (mass * cl ^ 2)) * mass * ch * pot + (ch * pot / cl) ^ 2 := by
  field_simp
  ring

/-- The squared lengths of the direct and diffracted wave vectors differ by |k|² − |k + g|² = 2·qq·gg, independently of ky and kz. -/
theorem squared_wave_vector_difference_linear_in_bragg_offset (kz ky gg qq : ℝ) (hkz : 0 < kz) (hky : 0 < ky) (hgg : 0 < gg) :
    ((-gg) / 2 - qq) ^ 2 + ky ^ 2 + kz ^ 2 - (((-gg) / 2 - qq + gg) ^ 2 + ky ^ 2 + kz ^ 2) = 2 * qq * gg := by
  ring

/-- From the dark fringe of order nn to the next, s² increases by (2·nn + 1)/ts², independently of the extinction distance. -/
theorem first_difference_of_squared_excitation_errors (xs ts nn : ℝ) (hxs : 0 < xs) (hts : 0 < ts) (hnn : 0 < nn) :
    (nn + 1) ^ 2 / ts ^ 2 - 1 / xs ^ 2 - (nn ^ 2 / ts ^ 2 - 1 / xs ^ 2) = (2 * nn + 1) / ts ^ 2 := by
  ring

/-- The second difference of s² over three consecutive dark fringes is 2/ts², independently of the order and of the extinction distance. -/
theorem second_difference_of_squared_excitation_errors (xs ts nn : ℝ) (hxs : 0 < xs) (hts : 0 < ts) (hnn : 0 < nn) :
    (nn + 2) ^ 2 / ts ^ 2 - 1 / xs ^ 2 - 2 * ((nn + 1) ^ 2 / ts ^ 2 - 1 / xs ^ 2) + (nn ^ 2 / ts ^ 2 - 1 / xs ^ 2) = 2 / ts ^ 2 := by
  ring

/-- For the squares of three consecutive orders nn, nn + 1 and nn + 2, the difference between the first two divided by the second difference, minus 1/2, equals the lowest order nn. -/
theorem fringe_order_from_ratio_of_differences (nn : ℝ) (hnn : 0 < nn) (hne : (nn + 2) ^ 2 - 2 * (nn + 1) ^ 2 + nn ^ 2 ≠ 0) :
    ((nn + 1) ^ 2 - nn ^ 2) / ((nn + 2) ^ 2 - 2 * (nn + 1) ^ 2 + nn ^ 2) - 1 / 2 = nn := by
  ring

/-- With the orders misassigned by nu, so that the true order is 1/√XX − nu, the ordinate s²·XX equals 1/ts² − 2·nu·√XX/ts² + (nu²/ts² − 1/xs²)·XX. -/
theorem plot_ordinate_with_misassigned_orders (xs ts XX nu : ℝ) (hxs : 0 < xs) (hts : 0 < ts) (hXX : 0 < XX) :
    ((1 / √XX - nu) ^ 2 / ts ^ 2 - 1 / xs ^ 2) * XX = 1 / ts ^ 2 - 2 * nu * √XX / ts ^ 2 + (nu ^ 2 / ts ^ 2 - 1 / xs ^ 2) * XX := by
  grind

/-- Dividing both the thickness and the extinction distance by ff multiplies s² at the dark fringe of a given order by ff². -/
theorem dividing_both_lengths_scales_squared_excitation_error (xs ts nn ff : ℝ) (hxs : 0 < xs) (hts : 0 < ts) (hnn : 0 < nn) (hff : 0 < ff) :
    nn ^ 2 / (ts / ff) ^ 2 - 1 / (xs / ff) ^ 2 = ff ^ 2 * (nn ^ 2 / ts ^ 2 - 1 / xs ^ 2) := by
  field_simp

end FoilThicknessFromTwoBeamConvergent
